import Mathlib

/-!
# Competition of two metal ions for silanol sites

Two metal ions in a liquid compete with protons for the silanol sites of oxide-covered silicon. Each site is SiOH, SiO⁻ or holds one metal ion, and mass action applies with constants independent of coverage and pH. The free concentrations in the liquid are x for H⁺ and m1, m2 for the metals. The silanol acidity constant is a = [SiO⁻]·x/[SiOH], where brackets denote fractions of sites. The exchange constants k1, k2 belong to the replacement of a silanol proton by metal 1 or 2: k1 = θ1·x/([SiOH]·m1), and likewise k2, where θ1, θ2 are the fractions of sites held by the metals. This gives θ1 = k1·m1/(x + a + k1·m1 + k2·m2), and likewise θ2. The denominator is also called u, and s1 is the amount of sites per volume of liquid.
-/

open Real

namespace CompetitionOfTwoMetalIonsFor

/-- The derivative of ln θ1 with respect to ln m2, with the other free concentrations fixed, is −θ2. -/
theorem log_coverage_response_to_competing_metal (x a k1 k2 m1 m2 : ℝ) (hx : 0 < x) (ha : 0 < a) (hk1 : 0 < k1) (hk2 : 0 < k2)
    (hm1 : 0 < m1) (hm2 : 0 < m2) :
    m2 * deriv (fun m2 ↦ log (k1 * m1 / (x + a + k1 * m1 + k2 * m2))) m2 = (-k2) * m2 / (x + a + k1 * m1 + k2 * m2) := by
  have hder : HasDerivAt (fun m2 ↦ log (k1 * m1 / (x + a + k1 * m1 + k2 * m2))) _ m2 :=
    ((hasDerivAt_const _ (k1 * m1)).fun_div (((hasDerivAt_id' _).const_mul k2).const_add (x + a + k1 * m1)) (by positivity)).log (by positivity)
  rw [hder.deriv]
  field_simp
  ring

/-- The derivative of ln θ1 with respect to ln m1, with the other free concentrations fixed, is 1 − θ1. -/
theorem log_coverage_response_to_own_concentration (x a k1 k2 m1 m2 : ℝ) (hx : 0 < x) (ha : 0 < a) (hk1 : 0 < k1) (hk2 : 0 < k2)
    (hm1 : 0 < m1) (hm2 : 0 < m2) :
    m1 * deriv (fun m1 ↦ log (k1 * m1 / (x + a + k1 * m1 + k2 * m2))) m1 = 1 - k1 * m1 / (x + a + k1 * m1 + k2 * m2) := by
  have hder : HasDerivAt (fun m1 ↦ log (k1 * m1 / (x + a + k1 * m1 + k2 * m2))) _ m1 :=
    (((hasDerivAt_id' _).const_mul k1).fun_div ((((hasDerivAt_id' _).const_mul k1).const_add (x + a)).add_const (k2 * m2)) (by positivity)).log (by positivity)
  rw [hder.deriv]
  field_simp

/-- When the total amounts of both metals, dissolved plus bound, are fixed, θ1/θ2 is a constant times the factor (u + s1·k2)/(u + s1·k1). The derivative of this factor with respect to u is s1·(k1 − k2)/(u + s1·k1)². -/
theorem deriv_coverage_ratio_factor_at_fixed_totals (k1 k2 s1 u : ℝ) (hk1 : 0 < k1) (hk2 : 0 < k2) (hs1 : 0 < s1) (hu : 0 < u) :
    deriv (fun u ↦ (u + s1 * k2) / (u + s1 * k1)) u = s1 * (k1 - k2) / (u + s1 * k1) ^ 2 := by
  have hder : HasDerivAt (fun u ↦ (u + s1 * k2) / (u + s1 * k1)) _ u :=
    ((hasDerivAt_id' _).add_const (s1 * k2)).fun_div ((hasDerivAt_id' _).add_const (s1 * k1)) (by positivity)
  rw [hder.deriv]
  ring

end CompetitionOfTwoMetalIonsFor
